import Mathlib

/-!
# Algebraic steps in Feynman's variational bound for the Fröhlich polaron

An electron in a parabolic band couples to dispersionless longitudinal optical phonons (Fröhlich polaron, ħ = m = ω = 1); a is the coupling constant α. The Feynman–Jensen inequality bounds the ground-state energy from above using the trial action S₀ = β Σ K(Ωₙ)|xₙ|², summed over path Fourier modes n ≥ 1, as the inverse temperature β → ∞. Kf is the stiffness K(Ω) = Ω²(Ω² + v²)/(Ω² + w²) at frequency Ω = Om, with trial frequencies v and w. The bound is cost = 3(v − w)²/(4v) plus the averaged phonon-mediated attraction. For v = w(1 + δ) and η = √(1 + w), it expands as −α + 3wδ²/4 − αδ[1 − 2(η − 1)/w], omitting terms of order δ³ and αδ². The integrals and this expansion are taken as given; the theorems prove algebraic steps.
-/

open Real

namespace AlgebraicStepsInFeynmanSVariational

/-- For positive v and w, the trial free energy 3(v − w)/2 and the term −3(v² − w²)/(4v), which is the mean of the kinetic minus the trial action per unit imaginary time, add up to the cost 3(v − w)²/(4v). -/
theorem trial_cost_terms_combine_to_square (v w cost : ℝ) (hv : 0 < v) (hw : 0 < w) (ecost : cost = 3 * (v - w) ^ 2 / (4 * v)) :
    3 * (v - w) / 2 - 3 * (v ^ 2 - w ^ 2) / (4 * v) = cost := by
  subst ecost
  field_simp
  ring

/-- For positive v, w and Ω, the inverse stiffness 1/K(Ω) is the sum of a free-particle term 1/Ω² with coefficient w²/v² and an oscillator term 1/(Ω² + v²) with coefficient 1 − w²/v². -/
theorem inverse_trial_stiffness_partial_fractions (v w Om Kf : ℝ) (hv : 0 < v) (hw : 0 < w) (hOm : 0 < Om)
    (eKf : Kf = Om ^ 2 * (Om ^ 2 + v ^ 2) / (Om ^ 2 + w ^ 2)) :
    1 / Kf = w ^ 2 / v ^ 2 / Om ^ 2 + (1 - w ^ 2 / v ^ 2) / (Om ^ 2 + v ^ 2) := by
  subst eKf
  field_simp
  ring

/-- For w > 0 and η = √(1 + w), the coefficient 1 − 2(η − 1)/w of −αδ in the expanded bound equals (η − 1)/(η + 1). -/
theorem linear_gain_coefficient_closed_form (w : ℝ) (hw : 0 < w) :
    1 - 2 * (√(1 + w) - 1) / w = (√(1 + w) - 1) / (√(1 + w) + 1) := by
  grind

/-- For w > 0 and η = √(1 + w), the expression [(η − 1)/(η + 1)]²/(3w), which is the coefficient of −α² in the truncated bound at its optimal δ, equals (η − 1)/[3(η + 1)³]. -/
theorem second_order_gain_coefficient_closed_form (w : ℝ) (hw : 0 < w) :
    ((√(1 + w) - 1) / (√(1 + w) + 1)) ^ 2 / (3 * w) = (√(1 + w) - 1) / (3 * (√(1 + w) + 1) ^ 3) := by
  grind

/-- For α > 0, the correction 9δ²/4 − αδ/3 to −α in the truncated bound at w = 3 takes the value −α²/81 at δ = 2α/27. -/
theorem truncated_correction_eq_neg_coupling_sq_div_81 (a : ℝ) (ha : 0 < a) :
    9 * (2 * a / 27) ^ 2 / 4 - a * (2 * a / 27) / 3 = (-a ^ 2) / 81 := by
  ring

end AlgebraicStepsInFeynmanSVariational
